import Mathlib

/-!
# Curve crossing and ion decay in Li⁺ + H⁻ neutralisation

Li⁺ and H⁻ neutralise each other by electron transfer, which gives an excited Li atom and an H atom. Potential energies are counted from the separated ions at rest. The ionic curve is the pure Coulomb attraction −k/r, with r the distance between the nuclei and k = e²/(4πε₀). The covalent curve is flat at −d, where d is the energy released in the reaction. The curves cross at the distance k/d. The nuclei move classically, with impact parameter b and collision energy en in the centre-of-mass frame at infinite separation.

In the two theorems on the ion density, k is instead the rate coefficient of the neutralisation, t is the time, and g is the initial density of each ion. Both ions have the same density, g/(1 + k·g·t), and only this reaction changes it.
-/

open Real

namespace CurveCrossingAndIonDecayIn

/-- The slope of the ionic Coulomb curve at the crossing equals the energy release divided by the crossing distance. -/
theorem ionic_curve_slope_at_crossing (k d : ℝ) (hk : 0 < k) (hd : 0 < d) :
    deriv (fun r ↦ (-k) / r) (k / d) = d / (k / d) := by
  have hder : HasDerivAt (fun r ↦ (-k) / r) _ (k / d) :=
    (hasDerivAt_const _ (-k)).fun_div (hasDerivAt_id' _) (by positivity)
  rw [hder.deriv]
  field_simp
  ring

/-- At the crossing distance, the collision energy minus the Coulomb potential energy minus the centrifugal energy equals (en + d)·(1 − b²/B²). Here B² is the square of the crossing distance times the focusing factor 1 + d/en. -/
theorem radial_kinetic_energy_at_crossing (k d b en : ℝ) (hk : 0 < k) (hd : 0 < d) (hb : 0 < b) (hen : 0 < en) :
    en + k / (k / d) - en * b ^ 2 / (k / d) ^ 2 = (en + d) * (1 - b ^ 2 / ((k / d) ^ 2 * (1 + d / en))) := by
  field_simp

/-- The time derivative of the ion density g/(1 + k·g·t) equals −k times the square of that density. -/
theorem ion_density_satisfies_rate_equation (k t g : ℝ) (hk : 0 < k) (ht : 0 < t) (hg : 0 < g) :
    deriv (fun t ↦ g / (1 + k * g * t)) t = (-k) * (g / (1 + k * g * t)) ^ 2 := by
  have hder : HasDerivAt (fun t ↦ g / (1 + k * g * t)) _ t :=
    (hasDerivAt_const _ g).fun_div (((hasDerivAt_id' _).const_mul (k * g)).const_add 1) (by positivity)
  rw [hder.deriv]
  field_simp
  ring

/-- At the time 1/(k·g), the ion density g/(1 + k·g·t) is half its initial value. -/
theorem ion_density_half_at_inverse_initial_rate_per_ion (k g : ℝ) (hk : 0 < k) (hg : 0 < g) :
    g / (1 + k * g * (1 / (k * g))) = g / 2 := by
  field_simp
  ring

end CurveCrossingAndIonDecayIn
